import Mathlib

/-!
# On-state of an IGBT: carrier transport in the base and differential resistance

An IGBT in its on-state is modelled as a PiN diode in series with a MOS channel in the linear region. The base runs from the collector at x = −ds to the emitter side at x = ds. It is quasi-neutral and in high injection, so electrons and holes share one concentration nn, with gradient G = dn/dx. Carriers are nondegenerate and mobilities constant.

Es is the electric field, qs the elementary charge, Us = kT/q the thermal voltage. ms and ks are the electron and hole mobilities, Dns and Dhs the diffusion coefficients, Das the ambipolar one, and bs = (ms − ks)/(ms + ks). jns and jhs are the electron and hole current densities, Js the total, and Ls the ambipolar diffusion length. Rs is the channel resistance times area, and Cs the current density at which the diode voltage 2·Us·log(Js/Cs) is zero, independent of Js.
-/

open Real

namespace OnStateOfAnIgbtCarrier

/-- The electron current density is the fraction (1 + bs)/2 of the total current density plus an ambipolar diffusion term qs·Das·G. The electric field no longer appears explicitly. -/
theorem electron_current_eq_share_of_total_add_ambipolar_diffusion (G Es nn qs ms ks Us Dhs Dns Das bs jhs jns : ℝ) (hnn : 0 < nn) (hqs : 0 < qs)
    (hms : 0 < ms) (hks : 0 < ks) (hUs : 0 < Us) (eDhs : Dhs = Us * ks)
    (eDns : Dns = Us * ms) (eDas : Das = 2 * Dns * Dhs / (Dns + Dhs))
    (ebs : bs = (ms - ks) / (ms + ks)) (ejhs : jhs = qs * ks * nn * Es - qs * Dhs * G)
    (ejns : jns = qs * ms * nn * Es + qs * Dns * G) :
    jns = (1 + bs) / 2 * (jns + jhs) + qs * Das * G := by
  subst ejns ejhs ebs eDas eDns eDhs
  field_simp
  ring

/-- At the emitter-side end of the base, the hyperbolic carrier profile has the slope (1 − bs)·Js/(2·qs·Das). -/
theorem carrier_profile_slope_at_emitter_end (Js Ls qs ms ks Us ds Dhs Dns Das bs : ℝ) (hJs : 0 < Js) (hLs : 0 < Ls) (hqs : 0 < qs)
    (hms : 0 < ms) (hks : 0 < ks) (hUs : 0 < Us) (hds : 0 < ds) (eDhs : Dhs = Us * ks)
    (eDns : Dns = Us * ms) (eDas : Das = 2 * Dns * Dhs / (Dns + Dhs))
    (ebs : bs = (ms - ks) / (ms + ks)) :
    deriv (fun x ↦ Js * Ls / (2 * qs * (2 * (Us * ms) * (Us * ks) / (Us * ms + Us * ks))) * (cosh (x / Ls) / sinh (ds / Ls) - (ms - ks) / (ms + ks) * sinh (x / Ls) / cosh (ds / Ls))) ds = (1 - bs) * Js / (2 * qs * Das) := by
  subst ebs eDas eDns eDhs
  have hder : HasDerivAt (fun x ↦ Js * Ls / (2 * qs * (2 * (Us * ms) * (Us * ks) / (Us * ms + Us * ks))) * (cosh (x / Ls) / sinh (ds / Ls) - (ms - ks) / (ms + ks) * sinh (x / Ls) / cosh (ds / Ls))) _ ds :=
    ((((hasDerivAt_id' _).div_const Ls).cosh.div_const (sinh (ds / Ls))).fun_sub ((((hasDerivAt_id' _).div_const Ls).sinh.const_mul ((ms - ks) / (ms + ks))).div_const (cosh (ds / Ls)))).const_mul (Js * Ls / (2 * qs * (2 * (Us * ms) * (Us * ks) / (Us * ms + Us * ks))))
  rw [hder.deriv]
  field_simp

/-- Twice the ambipolar diffusion coefficient, divided by the sum of the mobilities, equals the thermal voltage times 1 − bs². -/
theorem ambipolar_diffusion_coefficient_over_mobility_sum (ms ks Us Dhs Dns Das bs : ℝ) (hms : 0 < ms) (hks : 0 < ks) (hUs : 0 < Us)
    (eDhs : Dhs = Us * ks) (eDns : Dns = Us * ms) (eDas : Das = 2 * Dns * Dhs / (Dns + Dhs))
    (ebs : bs = (ms - ks) / (ms + ks)) :
    2 * Das / (ms + ks) = Us * (1 - bs ^ 2) := by
  subst ebs eDas eDns eDhs
  field_simp
  ring

/-- The derivative of the forward drop with respect to the current density is the diode term 2·Us/Js plus the constant channel term Rs. -/
theorem differential_resistance_eq_diode_add_channel (Js Us Rs Cs : ℝ) (hJs : 0 < Js) (hUs : 0 < Us) (hRs : 0 < Rs) (hCs : 0 < Cs) :
    deriv (fun Js ↦ 2 * Us * log (Js / Cs) + Js * Rs) Js = 2 * Us / Js + Rs := by
  have hder : HasDerivAt (fun Js ↦ 2 * Us * log (Js / Cs) + Js * Rs) _ Js :=
    ((((hasDerivAt_id' _).div_const Cs).log (by positivity)).const_mul (2 * Us)).fun_add ((hasDerivAt_id' _).mul_const Rs)
  rw [hder.deriv]
  field_simp

end OnStateOfAnIgbtCarrier
